import Mathlib

/-!
# Contact resistance of a silicon core with a silicide shell and end plug

A silicon core of resistivity ρ, cross-section A and perimeter P is covered over a length L by a silicide shell and ends on a silicide plug, through which the current leaves. The interfaces are ohmic, with specific contact resistivities ρ_c on the side and ρ_e on the end face. The potential is uniform over each cross-section of core and shell, the shell's outer surface is insulated, and the shell joins the plug without resistance.

With L_T = √(ρ_c A/(ρP)) and Z₀ = ρL_T/A, el is L/L_T and et is the end-face resistance ρ_e/A divided by Z₀. The contact resistance is the core potential at the start of the contact, relative to the plug, divided by the total current; q is its value for an equipotential shell, divided by Z₀. The ratio of shell to core resistance per length is β.
-/

open Real

namespace ContactResistanceOfASiliconCore

/-- For zero end-face resistance, the expression for the contact resistance with an equipotential shell, in units of Z₀, equals tanh el. -/
theorem equipotential_shell_resistance_at_zero_end_face_resistance (el : ℝ) (hel : 0 < el) (hne : 1 + 0 * tanh el ≠ 0) :
    (0 + tanh el) / (1 + 0 * tanh el) = tanh el := by
  ring

/-- At β = 0, the formula for the contact resistance with a resistive shell, in units of Z₀, equals the equipotential-shell value q = (et + tanh el)/(1 + et · tanh el). -/
theorem resistive_shell_formula_at_zero_beta_eq_equipotential_result (el et q : ℝ) (hel : 0 < el) (het : 0 < et)
    (hne : √(1 + 0) * (√(1 + 0) * cosh (√(1 + 0) * el) + et * sinh (√(1 + 0) * el)) ≠ 0)
    (eq : q = (et + tanh el) / (1 + et * tanh el)) :
    (0 * el + (√(1 + 0) * sinh (√(1 + 0) * el) + et * (2 * 0 + (1 + 0 ^ 2) * cosh (√(1 + 0) * el))) / (√(1 + 0) * (√(1 + 0) * cosh (√(1 + 0) * el) + et * sinh (√(1 + 0) * el)))) / (1 + 0) = q := by
  subst eq
  simp only [Real.sinh_eq, Real.cosh_eq, Real.tanh_eq_sinh_div_cosh]
  field_simp
  ring

end ContactResistanceOfASiliconCore
